import Mathlib

/-!
# Goldstone mode and spin-wave energy of an itinerant ferromagnet in the random phase approximation

A one-band ferromagnet with on-site repulsion Us is treated at zero temperature in the random phase approximation (RPA). ms is the polarisation per site n↑−n↓, Ds the exchange splitting (self-consistently Us·ms), and Es the energy ħω of a rotating transverse field. The RPA transverse susceptibility is χ₀/(1−Us·χ₀), with bare response χ₀ = ms/(Ds−Es) at wave vector q = 0.

For a half-metal with a parabolic band, Ef is the Fermi energy above the majority band bottom, and ps is q divided by the Fermi wave number. The spin-wave energy is written Ds+Ef·(ps²−2·ps·w), where w = 1 gives the lower edge of the Stoner continuum of single-electron spin flips. With y = 2·ps·Ef/Ds, two consequences of the RPA pole condition are taken as given: w = 1/y+y/5+y³/175+… for small y, and w = 1 at y = 3/2. All variables are positive.
-/

open Real

namespace GoldstoneModeAndSpinWaveEnergy

/-- Inserting the bare response ms/(Ds − Es) at q = 0 into the RPA formula gives the susceptibility ms/(Ds − Us·ms − Es), provided the denominators are nonzero. -/
theorem rpa_susceptibility_at_zero_wave_vector (Us ms Ds Es : ℝ) (hUs : 0 < Us) (hms : 0 < ms) (hDs : 0 < Ds) (hEs : 0 < Es)
    (hne : 1 - Us * ms / (Ds - Es) ≠ 0) (hne1 : Ds - Es ≠ 0) (hne2 : Ds - Us * ms - Es ≠ 0) :
    ms / (Ds - Es) / (1 - Us * ms / (Ds - Es)) = ms / (Ds - Us * ms - Es) := by
  field_simp
  ring

/-- With the self-consistent splitting Us·ms and nonzero denominators, the RPA susceptibility at q = 0 equals −ms/Es, whose pole lies at zero energy. -/
theorem self_consistent_splitting_gives_goldstone_pole (Us ms Es : ℝ) (hUs : 0 < Us) (hms : 0 < ms) (hEs : 0 < Es)
    (hne : 1 - Us * ms / (Us * ms - Es) ≠ 0) (hne1 : Us * ms - Es ≠ 0) :
    ms / (Us * ms - Es) / (1 - Us * ms / (Us * ms - Es)) = (-ms) / Es := by
  grind

/-- Inserting the truncated series w = 1/y + y/5 + y³/175, with y = 2·ps·Ef/Ds, into the spin-wave energy gives exactly Ef·(1 − 4·Ef/(5·Ds))·ps² − 16·Ef⁴·ps⁴/(175·Ds³). -/
theorem spin_wave_energy_from_truncated_series (Ds Ef ps : ℝ) (hDs : 0 < Ds) (hEf : 0 < Ef) (hps : 0 < ps) :
    Ds + Ef * (ps ^ 2 - 2 * ps * (1 / (2 * ps * Ef / Ds) + 2 * ps * Ef / Ds / 5 + (2 * ps * Ef / Ds) ^ 3 / 175)) = Ef * (1 - 4 * Ef / (5 * Ds)) * ps ^ 2 - 16 * Ef ^ 4 * ps ^ 4 / (175 * Ds ^ 3) := by
  field_simp
  ring

/-- At ps = 3·Ds/(4·Ef), which corresponds to y = 3/2, the lower edge Ds + Ef·(ps² − 2·ps) of the Stoner continuum equals Ds·(9·Ds/(16·Ef) − 1/2). -/
theorem stoner_edge_energy_at_end_of_spin_wave_branch (Ds Ef : ℝ) (hDs : 0 < Ds) (hEf : 0 < Ef) :
    Ds + Ef * ((3 * Ds / (4 * Ef)) ^ 2 - 2 * (3 * Ds / (4 * Ef))) = Ds * (9 * Ds / (16 * Ef) - 1 / 2) := by
  field_simp
  ring

end GoldstoneModeAndSpinWaveEnergy
